import Mathlib

/-!
# Biaxial modulus and normal strain of a strained cubic film

A linearly elastic cubic single-crystal film, oriented (001) or (111), has the same strain e in every in-plane direction and a free top surface. Its normal strain is −rg·e and its in-plane stress is Yg·e, where Yg is the biaxial modulus. The cubic stiffnesses are c11, c12 and c44. Kb is the bulk modulus, written Kc when expressed as (c11+2c12)/3. Gs is the acting shear modulus: Cp = (c11−c12)/2 on (001) and c44 on (111). By Hooke's law the normal stress is [Kb(2−rg) − 4Gs(1+rg)/3]·e and the in-plane stress is [Kb(2−rg) + 2Gs(1+rg)/3]·e. Y001 and Y111 are the biaxial moduli of the two orientations, and tt = c12/c11. With x = 4Gs/(3Kb), rx is rg expressed through x. The scaled moduli are YoverG = Yg/(6Gs) and YoverK = Yg/(9Kb/2). Kb, Gs and x are positive.
-/

open Real

namespace BiaxialModulusAndNormalStrainOf

/-- For rg = (6Kb − 4Gs)/(3Kb + 4Gs), the volume and shear contributions to the normal stress cancel: Kb(2 − rg) = 4Gs(1 + rg)/3. -/
theorem normal_stress_vanishes (Kb Gs rg : ℝ) (hKb : 0 < Kb) (hGs : 0 < Gs)
    (erg : rg = (6 * Kb - 4 * Gs) / (3 * Kb + 4 * Gs)) :
    Kb * (2 - rg) = 4 * Gs * (1 + rg) / 3 := by
  subst erg
  field_simp
  ring

/-- For rg = (6Kb − 4Gs)/(3Kb + 4Gs), the in-plane stress per unit in-plane strain equals Yg = 18·Kb·Gs/(3Kb + 4Gs). -/
theorem in_plane_stress_per_strain_eq_biaxial_modulus (Kb Gs Yg rg : ℝ) (hKb : 0 < Kb) (hGs : 0 < Gs)
    (eYg : Yg = 18 * Kb * Gs / (3 * Kb + 4 * Gs))
    (erg : rg = (6 * Kb - 4 * Gs) / (3 * Kb + 4 * Gs)) :
    Kb * (2 - rg) + 2 * Gs * (1 + rg) / 3 = Yg := by
  subst erg eYg
  field_simp
  ring

/-- The reciprocal of the biaxial modulus is the sum of the shear compliance 1/(6Gs) and the volume compliance 2/(9Kb). -/
theorem biaxial_compliance_eq_shear_plus_volume_compliance (Kb Gs Yg : ℝ) (hKb : 0 < Kb) (hGs : 0 < Gs)
    (eYg : Yg = 18 * Kb * Gs / (3 * Kb + 4 * Gs)) :
    1 / Yg = 1 / (6 * Gs) + 2 / (9 * Kb) := by
  subst eYg
  field_simp
  ring

/-- The biaxial modulus divided by 6Gs equals 1/(1 + x). -/
theorem modulus_over_shear_asymptote (Gs x YoverG : ℝ) (hGs : 0 < Gs) (hx : 0 < x)
    (eYoverG : YoverG = 18 * (4 * Gs / (3 * x)) * Gs / (3 * (4 * Gs / (3 * x)) + 4 * Gs) / (6 * Gs)) :
    YoverG = 1 / (1 + x) := by
  subst eYoverG
  field_simp
  ring

/-- The biaxial modulus divided by 9Kb/2 equals 1/(1 + 1/x). -/
theorem modulus_over_bulk_asymptote (Kb x YoverK : ℝ) (hKb : 0 < Kb) (hx : 0 < x)
    (eYoverK : YoverK = 18 * Kb * (3 * Kb * x / 4) / (3 * Kb + 4 * (3 * Kb * x / 4)) / (9 * Kb / 2)) :
    YoverK = 1 / (1 + 1 / x) := by
  subst eYoverK
  field_simp
  ring

/-- With Gs = 3Kb·x/4, the ratio (6Kb − 4Gs)/(3Kb + 4Gs), which is minus the normal strain over the in-plane strain, equals rx = (2 − x)/(1 + x). -/
theorem normal_strain_ratio_in_terms_of_x (Kb x rx : ℝ) (hKb : 0 < Kb) (hx : 0 < x) (erx : rx = (2 - x) / (1 + x)) :
    (6 * Kb - 4 * (3 * Kb * x / 4)) / (3 * Kb + 4 * (3 * Kb * x / 4)) = rx := by
  subst erx
  field_simp
  ring

/-- The relative volume change per unit in-plane strain, 2 − rx, equals 3x/(1 + x). -/
theorem dilatation_per_strain_in_terms_of_x (x rx : ℝ) (hx : 0 < x) (erx : rx = (2 - x) / (1 + x)) :
    2 - rx = 3 * x / (1 + x) := by
  subst erx
  field_simp
  ring

/-- The approximation 6Gs(1 − x) divided by the exact biaxial modulus equals 1 − x². -/
theorem first_order_approximation_over_exact_modulus (Gs x YoverG : ℝ) (hGs : 0 < Gs) (hx : 0 < x)
    (eYoverG : YoverG = 18 * (4 * Gs / (3 * x)) * Gs / (3 * (4 * Gs / (3 * x)) + 4 * Gs) / (6 * Gs)) :
    (1 - x) / YoverG = 1 - x ^ 2 := by
  subst eYoverG
  field_simp
  ring

end BiaxialModulusAndNormalStrainOf
